import Mathlib

/-!
# Mobility and its strain ceiling in a (001) silicon sheet

Electrons in a (001) silicon sheet occupy six parabolic valleys with transverse mass ma and longitudinal mass mb, and share one relaxation time τ. Strain changes only the valley populations. The fraction fx of the electrons lies in the fourfold group (the x and y valleys together, equally populated), and 1 − fx lies in the two z valleys. For current along x, the x valleys have mass mb and the others mass ma. Each valley's mobility is qτ divided by that mass, with q the elementary charge.

The mass ratio is rr = ma/mb. Emptying the fourfold group would raise the mobility to qτ/ma, so the ceiling on the ratio of strained to starting mobility is 1/(1 − fx(1 − rr)/2). In a thick, unstrained sheet the fourfold share tends to 2/3, as cubic symmetry requires. The theorems verify two algebraic steps of this model.
-/

open Real

namespace MobilityAndItsStrainCeilingIn

/-- The population-weighted mobility along x, in units of qτ, with share 1 − fx at mass ma and share fx split equally between masses ma and mb, equals (1 − b·fx)/ma, where b = (1 − ma/mb)/2. -/
theorem valley_averaged_mobility_eq (ma mb fx : ℝ) (hma : 0 < ma) (hmb : 0 < mb) (hfx : 0 < fx) :
    (1 - fx) / ma + fx / 2 * (1 / ma + 1 / mb) = (1 - (1 - ma / mb) / 2 * fx) / ma := by
  field_simp
  ring

/-- With the fourfold share set to its thick-sheet value 2/3, the expression for the mobility ceiling equals 3/(2 + rr). -/
theorem mobility_ceiling_at_two_thirds_share (rr : ℝ) (hrr : 0 < rr) (hne : 1 - 2 / 3 * (1 - rr) / 2 ≠ 0) :
    1 / (1 - 2 / 3 * (1 - rr) / 2) = 3 / (2 + rr) := by
  grind

end MobilityAndItsStrainCeilingIn
